import Mathlib

/-!
# Effective field and electron density in a transistor base with position-dependent gap

Electrons cross the p-type base of an npn transistor from the emitter edge x = 0 to the collector edge x = W, where their density vanishes. Injection is low, the hole current is zero and there is no recombination. The hole density p and the equilibrium density product nᵢ² vary with position x. The effective field on the electrons is V_T · d ln(p/nᵢ²)/dx, with V_T the thermal voltage.

In the first theorem, p = exp(−b x²) and nᵢ² = exp(−a x), each relative to its value at x = 0.

In the second, p/nᵢ² is proportional to exp(−k s), where s = x/W and k is a positive dimensionless constant. The diffusion coefficient D is uniform. The electron density is in units of J W/(q D), with J the collector current density and q the elementary charge.
-/

open Real

namespace EffectiveFieldAndElectronDensityIn

/-- For a Gaussian hole density and an exponentially falling nᵢ², the logarithmic derivative of p/nᵢ² with respect to x is a − 2bx. This is the effective field divided by the thermal voltage. -/
theorem log_derivative_of_p_over_ni_sq_for_gaussian_doping (x a b : ℝ) (hx : 0 < x) (ha : 0 < a) (hb : 0 < b) :
    exp ((-a) * x) / exp ((-b) * x ^ 2) * deriv (fun x ↦ exp ((-b) * x ^ 2) / exp ((-a) * x)) x = a - 2 * b * x := by
  have hder : HasDerivAt (fun x ↦ exp ((-b) * x ^ 2) / exp ((-a) * x)) _ x :=
    (((hasDerivAt_id' _).fun_pow 2).const_mul (-b)).exp.fun_div ((hasDerivAt_id' _).const_mul (-a)).exp (by positivity)
  rw [hder.deriv]
  field_simp
  ring

/-- The scaled electron density n(s) = (1 − exp(−k(1 − s)))/k satisfies the drift-diffusion equation dn/ds − k n = −1, in which the electron current is the same at every position. -/
theorem electron_density_satisfies_drift_diffusion_equation (s k : ℝ) (hs : 0 < s) (hk : 0 < k) :
    deriv (fun s ↦ (1 - exp ((-k) * (1 - s))) / k) s - k * (1 - exp ((-k) * (1 - s))) / k = -1 := by
  have hder : HasDerivAt (fun s ↦ (1 - exp ((-k) * (1 - s))) / k) _ s :=
    ((((hasDerivAt_id' _).const_sub 1).const_mul (-k)).exp.const_sub 1).div_const k
  rw [hder.deriv]
  field_simp
  ring

end EffectiveFieldAndElectronDensityIn
